import Mathlib

/-!
# Stabilisation and exit yields of chemically activated SiHCl₃

Si³⁵Cl₂ (A) and H³⁷Cl (B) associate in an ideal H₂ gas to energised SiHCl₃, treated as one species. Its first-order rate constants are bb for back dissociation, aa for exit by chlorine exchange and ww for collisional stabilisation. Reactant densities are constant and products do not react further. kk is the bimolecular association constant, src = kk[A][B] the adduct formation rate per volume, and t the time.

At fixed temperature ww = gg·pp, where pp is the total pressure and gg the stabilisation rate constant per unit pressure. Half of the adducts are stabilised at the pressure qq = (aa+bb)/gg. A channel's yield is its rate constant divided by ww+aa+bb. Its steady-state rate is [A][B] times its effective bimolecular constant, which is kk times the yield. At fixed temperature and mole fractions, [A][B] ∝ pp². All quantities are positive.
-/

open Real

namespace StabilisationAndExitYieldsOfChemically

/-- With Γ = ww + aa + bb, the adduct density (src/Γ)(1 − exp(−Γt)) satisfies the rate equation: its time derivative equals the formation rate src minus Γ times the density. -/
theorem adduct_transient_satisfies_rate_equation (t ww aa bb src : ℝ) (ht : 0 < t) (hww : 0 < ww) (haa : 0 < aa) (hbb : 0 < bb)
    (hsrc : 0 < src) :
    deriv (fun t ↦ src / (ww + aa + bb) * (1 - exp ((-(ww + aa + bb)) * t))) t = src - (ww + aa + bb) * (src / (ww + aa + bb) * (1 - exp ((-(ww + aa + bb)) * t))) := by
  have hder : HasDerivAt (fun t ↦ src / (ww + aa + bb) * (1 - exp ((-(ww + aa + bb)) * t))) _ t :=
    (((hasDerivAt_id' _).const_mul (-(ww + aa + bb))).exp.const_sub 1).const_mul (src / (ww + aa + bb))
  rw [hder.deriv]
  field_simp
  ring

/-- With stabilisation rate constant gg·pp, the stabilisation yield equals pp/(pp + qq), where qq stands for (aa + bb)/gg. -/
theorem stabilisation_yield_in_terms_of_pressure (aa bb pp gg : ℝ) (haa : 0 < aa) (hbb : 0 < bb) (hpp : 0 < pp) (hgg : 0 < gg) :
    gg * pp / (gg * pp + aa + bb) = pp / (pp + (aa + bb) / gg) := by
  field_simp
  ring

/-- With stabilisation rate constant gg·pp, the yield of chlorine exchange equals the branching fraction aa/(aa + bb) times qq/(pp + qq), where qq stands for (aa + bb)/gg. -/
theorem exit_yield_in_terms_of_pressure (aa bb pp gg : ℝ) (haa : 0 < aa) (hbb : 0 < bb) (hpp : 0 < pp) (hgg : 0 < gg) :
    aa / (gg * pp + aa + bb) = aa / (aa + bb) * ((aa + bb) / gg) / (pp + (aa + bb) / gg) := by
  field_simp
  ring

/-- The pressure dependence pp³/(pp + qq) of the stabilisation rate has local order 3 − pp/(pp + qq), three minus the stabilisation yield. The local order is pp times the derivative of the logarithm with respect to pp. -/
theorem stabilisation_order_eq_three_sub_stabilisation_yield (pp qq : ℝ) (hpp : 0 < pp) (hqq : 0 < qq) :
    pp * deriv (fun pp ↦ log (pp ^ 3 / (pp + qq))) pp = 3 - pp / (pp + qq) := by
  have hder : HasDerivAt (fun pp ↦ log (pp ^ 3 / (pp + qq))) _ pp :=
    (((hasDerivAt_id' _).fun_pow 3).fun_div ((hasDerivAt_id' _).add_const qq) (by positivity)).log (by positivity)
  rw [hder.deriv]
  field_simp
  ring

/-- The pressure dependence pp²/(pp + qq) of the chlorine exchange rate has local order 2 − pp/(pp + qq), two minus the stabilisation yield. -/
theorem exit_order_eq_two_sub_stabilisation_yield (pp qq : ℝ) (hpp : 0 < pp) (hqq : 0 < qq) :
    pp * deriv (fun pp ↦ log (pp ^ 2 / (pp + qq))) pp = 2 - pp / (pp + qq) := by
  have hder : HasDerivAt (fun pp ↦ log (pp ^ 2 / (pp + qq))) _ pp :=
    (((hasDerivAt_id' _).fun_pow 2).fun_div ((hasDerivAt_id' _).add_const qq) (by positivity)).log (by positivity)
  rw [hder.deriv]
  field_simp
  ring

/-- The effective stabilisation constant plus (1 + bb/aa) times the effective exit constant equals the association constant kk. -/
theorem association_constant_from_effective_constants (kk ww aa bb : ℝ) (hkk : 0 < kk) (hww : 0 < ww) (haa : 0 < aa) (hbb : 0 < bb) :
    kk * ww / (ww + aa + bb) + (1 + bb / aa) * kk * aa / (ww + aa + bb) = kk := by
  field_simp
  ring

end StabilisationAndExitYieldsOfChemically
